import Mathlib

/-!
# Logistic growth of acid during the bake of a resist with an acid amplifier

During the bake of an exposed resist, free acid catalyses the decomposition of an acid amplifier, and each decomposition releases one more acid molecule. The rate per unit volume is the rate constant times the number densities of free acid and intact amplifier. The resist is uniform, at constant temperature and volume, with no base left, no acid loss and no uncatalysed decomposition. The sum of the two densities is therefore conserved, and the acid obeys the logistic equation dx/dt = kk·x·(w − x).

Here x is the free acid density, w the conserved sum, w − x the intact amplifier density, kk the amplifier rate constant and t the time since the bake started. The initial densities of free acid and amplifier are u and v, respectively, so w = u + v.
-/

open Real

namespace LogisticGrowthOfAcidDuringThe

/-- For positive acid density x and positive total density w with x ≠ w, the factor 1/(x(w − x)) of the separated rate equation splits into the partial fractions (1/x + 1/(w − x))/w. -/
theorem logistic_partial_fractions (x w : ℝ) (hx : 0 < x) (hw : 0 < w) (hne : w - x ≠ 0) (hne1 : x * (w - x) ≠ 0) :
    (1 / x + 1 / (w - x)) / w = 1 / (x * (w - x)) := by
  field_simp
  ring

/-- At fixed total density w and for 0 < x < w, the derivative of the logarithm of the acid-to-amplifier ratio x/(w − x) with respect to the acid density x, divided by w, equals 1/(x(w − x)). The identity also holds for x > w > 0, where Lean's log takes the absolute value of the ratio. -/
theorem deriv_log_acid_to_amplifier_ratio (x w : ℝ) (hx : 0 < x) (hw : 0 < w) (hne : w - x ≠ 0) (hne1 : x * (w - x) ≠ 0) :
    deriv (fun x ↦ log (x / (w - x))) x / w = 1 / (x * (w - x)) := by
  have hder : HasDerivAt (fun x ↦ log (x / (w - x))) _ x :=
    ((hasDerivAt_id' _).fun_div ((hasDerivAt_id' _).const_sub w) hne).log (by positivity)
  rw [hder.deriv]
  field_simp
  ring

/-- For positive u, v, kk and t, the acid density a(t) = (u + v)/(1 + (v/u)·exp(−kk·(u + v)·t)) satisfies the logistic rate equation da/dt = kk·a·(u + v − a). -/
theorem logistic_curve_satisfies_acid_rate_equation (u v kk t : ℝ) (hu : 0 < u) (hv : 0 < v) (hkk : 0 < kk) (ht : 0 < t) :
    deriv (fun t ↦ (u + v) / (1 + v / u * exp ((-kk) * (u + v) * t))) t = kk * ((u + v) / (1 + v / u * exp ((-kk) * (u + v) * t))) * (u + v - (u + v) / (1 + v / u * exp ((-kk) * (u + v) * t))) := by
  have hder : HasDerivAt (fun t ↦ (u + v) / (1 + v / u * exp ((-kk) * (u + v) * t))) _ t :=
    (hasDerivAt_const _ (u + v)).fun_div ((((hasDerivAt_id' _).const_mul ((-kk) * (u + v))).exp.const_mul (v / u)).const_add 1) (by positivity)
  rw [hder.deriv]
  field_simp
  ring

end LogisticGrowthOfAcidDuringThe
